import Mathlib

/-!
# Energy moments and inferred mass for a parabolic state in an infinite well

An electron of effective mass m is confined between infinitely high walls at x = 0 and x = L, in the state ψ(x) = √(30/L⁵) x(L − x). Energies are counted from the well bottom, with the unit ε = ħ²/(mL²). Level n has the energy n²π²/2 in this unit, and for odd n the overlap of ψ with its normalised eigenfunction is 8√15/(π³n³).

The standard deviations of energy, p, and of position, q, in this state determine the mass as m = √5ħ²/(28pq²). The expression 1/(pq²) is therefore the mass without its constant factor √5ħ²/28. The overlaps, the energies and this mass formula are premises.
-/

open Real

namespace EnergyMomentsAndInferredMassFor

/-- For an odd level n, the probability of the level times the cube of its energy is 120 in units of ε³, whatever the value of n. -/
theorem third_moment_term_eq_120 (n : ℝ) (hn : 0 < n) :
    (8 * √15 / (π ^ 3 * n ^ 3)) ^ 2 * (n ^ 2 * π ^ 2 / 2) ^ 3 = 120 := by
  field_simp
  rw [Real.sq_sqrt (by positivity)]
  ring

/-- At fixed position spread q, the derivative of the logarithm of the inferred mass with respect to the energy spread p, multiplied by p, is −1. -/
theorem log_deriv_mass_energy_spread_eq_neg_one (p q : ℝ) (hp : 0 < p) (hq : 0 < q) :
    p * deriv (fun p ↦ log (1 / (p * q ^ 2))) p = -1 := by
  have hder : HasDerivAt (fun p ↦ log (1 / (p * q ^ 2))) _ p :=
    ((hasDerivAt_const _ 1).fun_div ((hasDerivAt_id' _).mul_const (q ^ 2)) (by positivity)).log (by positivity)
  rw [hder.deriv]
  field_simp
  ring

/-- At fixed energy spread p, the derivative of the logarithm of the inferred mass with respect to the position spread q, multiplied by q, is −2. -/
theorem log_deriv_mass_position_spread_eq_neg_two (p q : ℝ) (hp : 0 < p) (hq : 0 < q) :
    q * deriv (fun q ↦ log (1 / (p * q ^ 2))) q = -2 := by
  have hder : HasDerivAt (fun q ↦ log (1 / (p * q ^ 2))) _ q :=
    ((hasDerivAt_const _ 1).fun_div (((hasDerivAt_id' _).fun_pow 2).const_mul p) (by positivity)).log (by positivity)
  rw [hder.deriv]
  field_simp
  ring

end EnergyMomentsAndInferredMassFor
